import Mathlib

/-!
# Relative error of an atomic flux measured by light absorption

A collimated atomic beam of uniform density crosses a light beam, and its flux is found from the absorbed light. The absorption cross section, light path and mean atomic speed are fixed and known, so the flux is proportional to the natural absorbance log(Nz / y). Here y is the count measured in a fixed time with the atoms present, and Nz is the mean count without atoms, known without noise.

To first order in the count fluctuation, the relative error of the flux is a constant times the error factor exp(b * x) / x, where x is the absorbance at the mean count. The number b is 1/2 for photon shot noise (Poisson counts) and 1 for detector noise independent of the light level. The constant contains Nz and, for detector noise, the noise level.
-/

open Real

namespace RelativeErrorOfAnAtomicFlux

/-- The derivative of the absorbance log(Nz / y) with respect to the measured count y, at fixed reference count Nz, is −1/y. -/
theorem deriv_absorbance_wrt_count (y Nz : ℝ) (hy : 0 < y) (hNz : 0 < Nz) :
    deriv (fun y ↦ log (Nz / y)) y = (-1) / y := by
  have hder : HasDerivAt (fun y ↦ log (Nz / y)) _ y :=
    ((hasDerivAt_const _ Nz).fun_div (hasDerivAt_id' _) (by positivity)).log (by positivity)
  rw [hder.deriv]
  field_simp
  ring

/-- The derivative of the error factor exp(b * x) / x with respect to the absorbance x, at fixed b, is exp(b * x) * (b * x − 1) / x². -/
theorem deriv_error_factor_wrt_absorbance (x b : ℝ) (hx : 0 < x) (hb : 0 < b) :
    deriv (fun x ↦ exp (b * x) / x) x = exp (b * x) * (b * x - 1) / x ^ 2 := by
  have hder : HasDerivAt (fun x ↦ exp (b * x) / x) _ x :=
    ((hasDerivAt_id' _).const_mul b).exp.fun_div (hasDerivAt_id' _) (by positivity)
  rw [hder.deriv]
  ring

/-- At the absorbance 1/b, the error factor equals b times Euler's number e. -/
theorem error_factor_at_absorbance_one_div_b (b : ℝ) (hb : 0 < b) :
    exp (b * (1 / b)) / (1 / b) = b * exp 1 := by
  field_simp

end RelativeErrorOfAnAtomicFlux
